import Mathlib

/-!
# Antimony incorporation in GaAs₁₋ₓSbₓ at finite V/III ratio

GaAs₁₋ₓSbₓ grows steadily in a well-mixed cell. Per Ga atom, R > 1 group V atoms are supplied, a fraction v of them Sb and the rest As. All Ga enters the solid, which takes one group V atom per Ga atom and is the only sink for As and Sb. The Sb fraction x of its group V sites follows from exchange with the unused vapour: x/(1 − x) is k times the Sb/As ratio of that vapour, with k > 0 constant.

B is the coefficient of x in the resulting quadratic balance. D stands for 1 − v + kv, and xi = kv/D is the limit of x for large R. This limit is called g where it is held fixed in a derivative; for k ≠ 1, 1/R is proportional to (x − g)/(x(1 − x)). vt is the inlet Sb fraction that gives a chosen x at given R and k.
-/

open Real

namespace AntimonyIncorporationInGaasSbAt

/-- The difference between the As side and the Sb side of the exchange balance equals (1 − k)x² + Bx − kRv. -/
theorem exchange_balance_difference_eq_quadratic (x v k R B : ℝ) (hx : 0 < x) (hv : 0 < v) (hk : 0 < k) (hR : 0 < R)
    (eB : B = R * (1 - v) - 1 + k * (1 + R * v)) :
    x * (R * (1 - v) - 1 + x) - k * (1 - x) * (R * v - x) = (1 - k) * x ^ 2 + B * x - k * R * v := by
  subst eB
  ring

/-- The inlet Sb fraction minus the solid's Sb fraction in the limit of large group V excess equals (1 − k)v(1 − v)/D. -/
theorem inlet_fraction_sub_large_excess_limit (v k D xi : ℝ) (hv : 0 < v) (hk : 0 < k) (hne : D ≠ 0) (eD : D = 1 - v + k * v)
    (exi : xi = k * v / D) :
    v - xi = (1 - k) * v * (1 - v) / D := by
  subst exi eD
  grind

/-- The derivative of (x − g)/(x(1 − x)) with respect to the solid's Sb fraction x, at fixed g, is ((x − g)² + g(1 − g))/(x(1 − x))². -/
theorem deriv_inverse_supply_ratio_factor (x g : ℝ) (hx : 0 < x) (hg : 0 < g) (hne : x * (1 - x) ≠ 0)
    (hne1 : (x * (1 - x)) ^ 2 ≠ 0) :
    deriv (fun x ↦ (x - g) / (x * (1 - x))) x = ((x - g) ^ 2 + g * (1 - g)) / (x * (1 - x)) ^ 2 := by
  have hder : HasDerivAt (fun x ↦ (x - g) / (x * (1 - x))) _ x :=
    ((hasDerivAt_id' _).sub_const g).fun_div ((hasDerivAt_id' _).fun_mul ((hasDerivAt_id' _).const_sub 1)) hne
  rw [hder.deriv]
  ring

/-- With the inlet Sb fraction vt chosen for a solid of composition x, the Sb left unused per Ga atom is x(R − 1)/(x + k(1 − x)). -/
theorem unused_sb_at_required_inlet_fraction (x k R vt : ℝ) (hx : 0 < x) (hk : 0 < k) (hR : 0 < R) (hne : x + k * (1 - x) ≠ 0)
    (evt : vt = x / (x + k * (1 - x)) * (1 - (1 - k) * (1 - x) / R)) :
    R * vt - x = x * (R - 1) / (x + k * (1 - x)) := by
  subst evt
  field_simp
  ring

/-- With the inlet Sb fraction vt chosen for a solid of composition x, the As left unused per Ga atom is k(1 − x)(R − 1)/(x + k(1 − x)). -/
theorem unused_as_at_required_inlet_fraction (x k R vt : ℝ) (hx : 0 < x) (hk : 0 < k) (hR : 0 < R) (hne : x + k * (1 - x) ≠ 0)
    (evt : vt = x / (x + k * (1 - x)) * (1 - (1 - k) * (1 - x) / R)) :
    R * (1 - vt) - 1 + x = k * (1 - x) * (R - 1) / (x + k * (1 - x)) := by
  subst evt
  field_simp
  ring

end AntimonyIncorporationInGaasSbAt
